import Mathlib

/-!
# Oxidation lag after switching on oxygen over an existing oxide

A silicon wafer carries an oxide of thickness L that contains no oxidant when oxygen is switched on. Oxidant then diffuses through the oxide with diffusivity D and is consumed at the silicon by a first-order reaction with rate constant k. Its concentration at the outer oxide surface is constant at Cg, and L is held fixed during the transient. The depth z runs from the outer surface to the silicon, x = z/L, and B = kL/D. Ng is the number of oxidant molecules consumed per unit volume of oxide formed. For the Laplace variable s > 0, p = L√(s/D).

The lag is the delay of the late straight line of consumed oxidant against time. The offset is the time the steady-flux growth law needs to grow L from bare silicon.
-/

open Real

namespace OxidationLagAfterSwitchingOnOxygen

/-- For the steady linear concentration profile, the diffusive flux at any depth z > 0 equals the rate at which the reaction consumes oxidant at the silicon interface. -/
theorem steady_flux_eq_interface_consumption (z L D B Cg : ℝ) (hz : 0 < z) (hL : 0 < L) (hD : 0 < D) (hB : 0 < B) (hCg : 0 < Cg) :
    (-D) * deriv (fun z ↦ Cg * (1 - B * z / (L * (1 + B)))) z = B * D / L * (Cg * (1 - B * L / (L * (1 + B)))) := by
  have hder : HasDerivAt (fun z ↦ Cg * (1 - B * z / (L * (1 + B)))) _ z :=
    ((((hasDerivAt_id' _).const_mul B).div_const (L * (1 + B))).const_sub 1).const_mul Cg
  rw [hder.deriv]
  field_simp
  ring

/-- The Laplace-transformed concentration profile, divided by its value at the outer surface, satisfies the reaction condition at the silicon interface: its negative slope in x at x = 1 equals B times its value there. -/
theorem laplace_profile_satisfies_interface_condition (B p : ℝ) (hB : 0 < B) (hp : 0 < p) :
    -deriv (fun x ↦ (cosh (p * (1 - x)) + B / p * sinh (p * (1 - x))) / (cosh p + B / p * sinh p)) 1 = B * ((cosh (p * (1 - 1)) + B / p * sinh (p * (1 - 1))) / (cosh p + B / p * sinh p)) := by
  have hder : HasDerivAt (fun x ↦ (cosh (p * (1 - x)) + B / p * sinh (p * (1 - x))) / (cosh p + B / p * sinh p)) _ 1 :=
    ((((hasDerivAt_id' _).const_sub 1).const_mul p).cosh.fun_add ((((hasDerivAt_id' _).const_sub 1).const_mul p).sinh.const_mul (B / p))).div_const (cosh p + B / p * sinh p)
  rw [hder.deriv]
  simp only [Real.sinh_eq, Real.cosh_eq, Real.tanh_eq_sinh_div_cosh]
  field_simp
  ring

/-- The lag divided by the offset equals Cg/(3Ng) times the factor 1 − 2/((1 + B)(2 + B)). -/
theorem lag_to_offset_ratio (L D B Cg Ng : ℝ) (hL : 0 < L) (hD : 0 < D) (hB : 0 < B) (hCg : 0 < Cg) (hNg : 0 < Ng) :
    L ^ 2 / (6 * D) * (3 + B) / (1 + B) / (Ng / Cg * L ^ 2 / (2 * D) * (2 + B) / B) = Cg / (3 * Ng) * (1 - 2 / ((1 + B) * (2 + B))) := by
  field_simp
  ring

/-- The oxide thickness that the steady flux would add during the lag, in units of L·Cg/Ng, is B(3 + B)/(6(1 + B)²). It differs from 3/16 by one third of the square of (B − 3)/(4(1 + B)). -/
theorem lost_thickness_gap_to_three_sixteenths (B : ℝ) (hB : 0 < B) :
    3 / 16 - B * (3 + B) / (6 * (1 + B) ^ 2) = ((B - 3) / (4 * (1 + B))) ^ 2 / 3 := by
  field_simp
  ring

end OxidationLagAfterSwitchingOnOxygen
